import Mathlib

/-!
# Slopes of the Wigner–Baz cusp in the elastic cross section

A nonrelativistic particle of reduced mass m and energy E scatters, through a finite-range interaction, from a target whose excitation opens an s-wave channel at E₀. Put ε = E − E₀. Just above threshold the inelastic partial cross section starts as C√ε, with C > 0. Up to terms of order ε, the elastic partial cross section is σ₀ − 2C√ε sin²δ above threshold and σ₀ − C√|ε| sin 2δ below it, where σ₀ and δ are the elastic cross section and phase shift at threshold. These expansions are taken as given; the theorems differentiate their square-root terms.

In the theorems, dl is δ, x is the coefficient C, and y is the energy distance |ε| from threshold, all assumed positive. Derivatives are taken with respect to y: above threshold y = ε, while below it y = −ε, so that d/dε = −d/dy.
-/

open Real

namespace SlopesOfTheWignerBazCusp

/-- Above threshold, the square-root term −2C√ε sin²δ of the elastic cross section has slope −C sin²δ/√ε with respect to ε. -/
theorem slope_of_elastic_root_term_above_threshold (dl x y : ℝ) (hdl : 0 < dl) (hx : 0 < x) (hy : 0 < y) :
    deriv (fun y ↦ (-2) * x * √y * (sin dl) ^ 2) y = (-x) * (sin dl) ^ 2 / √y := by
  have hder : HasDerivAt (fun y ↦ (-2) * x * √y * (sin dl) ^ 2) _ y :=
    (((hasDerivAt_id' _).sqrt (by positivity)).const_mul ((-2) * x)).mul_const ((sin dl) ^ 2)
  rw [hder.deriv]
  ring

/-- Below threshold, the square-root term −C√|ε| sin 2δ of the elastic cross section has slope C sin 2δ/(2√|ε|) with respect to ε, written as minus its derivative with respect to |ε|. -/
theorem slope_of_elastic_root_term_below_threshold (dl x y : ℝ) (hdl : 0 < dl) (hx : 0 < x) (hy : 0 < y) :
    -deriv (fun y ↦ (-x) * √y * sin (2 * dl)) y = x * sin (2 * dl) / (2 * √y) := by
  have hder : HasDerivAt (fun y ↦ (-x) * √y * sin (2 * dl)) _ y :=
    (((hasDerivAt_id' _).sqrt (by positivity)).const_mul (-x)).mul_const (sin (2 * dl))
  rw [hder.deriv]
  ring

end SlopesOfTheWignerBazCusp
